import Mathlib

/-!
# Vacuum polarisation in relativistic Kohn–Sham theory: pair kinematics and charge renormalisation

A static potential energy v polarises the Dirac sea, treated to first order (ħ = c = 1, Gaussian units). Its Fourier component of wavenumber q couples free states of mass m, momenta p±q/2 and energy magnitudes E, E′. Here W is E+E′, Dd is E−E′, ss is the squared invariant pair mass, ppar is p's component along q, and pperp2 its squared transverse part.

With pair masses cut off at M, the vacuum electron density is (−Cc·q²+chR)·v, where chR is the finite Uehling response. Cc diverges logarithmically, approaching (log(2·Tc)−5/6)/(6π²) for large Tc = M/(2m).

The potential obeys Poisson's equation with bare coupling ab (the squared elementary charge). Its source is the vacuum density plus Src, the Fourier component of occupied-orbital density minus proton density plus exchange-correlation source. The renormalised coupling is aren.
-/

open Real

namespace VacuumPolarisationInRelativisticKohnSham

/-- For positive m, q, W and Dd, with ppar = W·Dd/(2q), ss = W² − q² and pperp2 = (ss − 4m² − ss·Dd²/q²)/4, the squared free-particle energy at momentum p + q/2 equals (W + Dd)²/4. -/
theorem energy_sq_at_p_plus_half_q (m q W Dd ppar ss pperp2 : ℝ) (hm : 0 < m) (hq : 0 < q) (hW : 0 < W) (hDd : 0 < Dd)
    (eppar : ppar = W * Dd / (2 * q)) (ess : ss = W ^ 2 - q ^ 2)
    (epperp2 : pperp2 = (ss - 4 * m ^ 2 - ss * Dd ^ 2 / q ^ 2) / 4) :
    (ppar + q / 2) ^ 2 + pperp2 + m ^ 2 = (W + Dd) ^ 2 / 4 := by
  subst epperp2 ess eppar
  field_simp
  ring

/-- For positive m, q, W and Dd, with the same expressions for ppar, ss and pperp2, the squared free-particle energy at momentum p − q/2 equals (W − Dd)²/4. -/
theorem energy_sq_at_p_minus_half_q (m q W Dd ppar ss pperp2 : ℝ) (hm : 0 < m) (hq : 0 < q) (hW : 0 < W) (hDd : 0 < Dd)
    (eppar : ppar = W * Dd / (2 * q)) (ess : ss = W ^ 2 - q ^ 2)
    (epperp2 : pperp2 = (ss - 4 * m ^ 2 - ss * Dd ^ 2 / q ^ 2) / 4) :
    (ppar - q / 2) ^ 2 + pperp2 + m ^ 2 = (W - Dd) ^ 2 / 4 := by
  subst epperp2 ess eppar
  field_simp
  ring

/-- With Cc set to its large-cutoff form (log(2·Tc) − 5/6)/(6π²), the inverse of the renormalised coupling ab/(1 + 4π·ab·Cc) equals 1/ab + (2/(3π))·(log(2·Tc) − 5/6), for positive ab and Tc and nonzero denominators. -/
theorem inverse_renormalised_coupling_eq_inverse_bare_add_log (ab Tc : ℝ) (hab : 0 < ab) (hTc : 0 < Tc)
    (hne : ab / (1 + 4 * π * ab * ((log (2 * Tc) - 5 / 6) / (6 * π ^ 2))) ≠ 0)
    (hne1 : 1 + 4 * π * ab * ((log (2 * Tc) - 5 / 6) / (6 * π ^ 2)) ≠ 0) :
    1 / (ab / (1 + 4 * π * ab * ((log (2 * Tc) - 5 / 6) / (6 * π ^ 2)))) = 1 / ab + 2 / (3 * π) * (log (2 * Tc) - 5 / 6) := by
  field_simp
  ring

/-- For positive q, ab, Cc, chR and Src and nonzero denominators, the potential of the source Src with bare coupling ab, screened by the full vacuum response −Cc·q² + chR, equals 4π·aren·Src/(q²(1 − Π)). Here aren = ab/(1 + 4π·ab·Cc) and Π = 4π·aren·chR/q². -/
theorem screened_potential_bare_eq_renormalised (q ab Cc chR Src aren : ℝ) (hq : 0 < q) (hab : 0 < ab) (hCc : 0 < Cc) (hchR : 0 < chR)
    (hSrc : 0 < Src) (hne : q ^ 2 - 4 * π * ab * ((-Cc) * q ^ 2 + chR) ≠ 0)
    (hne1 : q ^ 2 * (1 - 4 * π * aren * chR / q ^ 2) ≠ 0)
    (earen : aren = ab / (1 + 4 * π * ab * Cc)) :
    4 * π * ab * Src / (q ^ 2 - 4 * π * ab * ((-Cc) * q ^ 2 + chR)) = 4 * π * aren * Src / (q ^ 2 * (1 - 4 * π * aren * chR / q ^ 2)) := by
  subst earen
  field_simp
  ring

end VacuumPolarisationInRelativisticKohnSham
